import Mathlib

/-!
# Limiting fluxes of cations that discharge together

Cations discharge at their limiting rates from a dilute, ideal, electroneutral solution with one inert anion, through a stagnant film in steady state without reactions. x is the distance from the cathode, w the film thickness, b a cation's concentration at the outer edge, z its charge number and −m the anion's.

For three cations, uᵢ is zᵢ/m times flux over diffusivity, qᵢ = uᵢ/(u₁ + u₂ + u₃), kᵢ = 1 + zᵢ/m, eᵢ is the deviation of a cation's share of the positive charge from its stationary value, and W = Σkᵢeᵢ.

With Ni²⁺, H⁺ and Cl⁻, y and cn are the local chloride and nickel concentrations, each divided by the chloride concentration at the outer edge. s² is the proton concentration at the outer edge divided by the chloride concentration there. For comparison, nickel also discharges alone, with inert protons.
-/

open Real

namespace LimitingFluxesOfCationsThatDischarge

/-- For the concentration b·x/w and the potential ln(x/w)/m in units of RT/F, the diffusion and migration terms add up to (1 + z/m)·b/w. This sum is the cation's flux towards the cathode divided by its diffusivity. -/
theorem cation_flux_over_diffusivity_for_linear_profile (x w b z m : ℝ) (hx : 0 < x) (hw : 0 < w) (hb : 0 < b) (hz : 0 < z) (hm : 0 < m) :
    deriv (fun x ↦ b * x / w) x + z * (b * x / w) * deriv (fun x ↦ log (x / w) / m) x = (1 + z / m) * b / w := by
  have hder1 : HasDerivAt (fun x ↦ b * x / w) _ x :=
    ((hasDerivAt_id' _).const_mul b).div_const w
  have hder2 : HasDerivAt (fun x ↦ log (x / w) / m) _ x :=
    (((hasDerivAt_id' _).div_const w).log (by positivity)).div_const m
  rw [hder1.deriv, hder2.deriv]
  field_simp

/-- When each eᵢ has the derivative qᵢW − kᵢeᵢ with respect to the logarithm of the anion concentration, the left side is the derivative of ½Σkᵢeᵢ²/qᵢ with respect to that logarithm. It equals minus the sum of the squares (kᵢeᵢ/qᵢ − W)², weighted by qᵢ. -/
theorem quadratic_deviation_derivative_eq_neg_weighted_squares (u1 u2 u3 k1 k2 k3 e1 e2 e3 W q1 q2 q3 : ℝ) (hu1 : 0 < u1) (hu2 : 0 < u2) (hu3 : 0 < u3)
    (hk1 : 0 < k1) (hk2 : 0 < k2) (hk3 : 0 < k3) (eW : W = k1 * e1 + k2 * e2 + k3 * e3)
    (eq1 : q1 = u1 / (u1 + u2 + u3)) (eq2 : q2 = u2 / (u1 + u2 + u3))
    (eq3 : q3 = u3 / (u1 + u2 + u3)) :
    k1 * e1 / q1 * (q1 * W - k1 * e1) + k2 * e2 / q2 * (q2 * W - k2 * e2) + k3 * e3 / q3 * (q3 * W - k3 * e3) = -(q1 * (k1 * e1 / q1 - W) ^ 2 + q2 * (k2 * e2 / q2 - W) ^ 2 + q3 * (k3 * e3 / q3 - W) ^ 2) := by
  subst eq3 eq2 eq1 eW
  field_simp
  ring

/-- With inert protons and the relative nickel concentration cn = (y − s²/y)/2, the derivative of cn with respect to y at constant s, plus 2cn/y, is 3/2 − s²/(2y²). This is the nickel flux towards the cathode divided by the nickel diffusivity and the chloride concentration gradient. -/
theorem nickel_flux_per_chloride_gradient_with_inert_protons (y s cn : ℝ) (hy : 0 < y) (hs : 0 < s) (ecn : cn = (y - s ^ 2 / y) / 2) :
    deriv (fun y ↦ (y - s ^ 2 / y) / 2) y + 2 * cn / y = 3 / 2 - s ^ 2 / (2 * y ^ 2) := by
  subst ecn
  have hder : HasDerivAt (fun y ↦ (y - s ^ 2 / y) / 2) _ y :=
    ((hasDerivAt_id' _).fun_sub ((hasDerivAt_const _ (s ^ 2)).fun_div (hasDerivAt_id' _) (by positivity))).div_const 2
  rw [hder.deriv]
  field_simp
  ring

/-- The ratio of the limiting nickel flux with proton discharge to that with inert protons, 3(1 + s)/(3 − s), has the derivative 12/(3 − s)² with respect to s. -/
theorem deriv_nickel_exaltation_ratio (s : ℝ) (hs : 0 < s) (hne : 3 - s ≠ 0) (hne1 : (3 - s) ^ 2 ≠ 0) :
    deriv (fun s ↦ 3 * (1 + s) / (3 - s)) s = 12 / (3 - s) ^ 2 := by
  have hder : HasDerivAt (fun s ↦ 3 * (1 + s) / (3 - s)) _ s :=
    (((hasDerivAt_id' _).const_add 1).const_mul 3).fun_div ((hasDerivAt_id' _).const_sub 3) hne
  rw [hder.deriv]
  ring

end LimitingFluxesOfCationsThatDischarge
